import Mathlib

/-!
# Effective permittivities of a deep-subwavelength line grating

A layer consists of straight parallel lines with real refractive index u, separated by gaps with lower real index v. Both media are nonmagnetic and isotropic, and the walls are vertical. Light arrives along the depth of the layer, and the period is very small compared with the wavelength. The fill factor f is the line width divided by the period.

For the electric field along the lines (TE), the effective relative permittivity is the average f·u² + (1 − f)·v². For the electric field across the lines (TM), it is eTM, the reciprocal of the average f/u² + (1 − f)/v². The symbol g stands for f·v² + (1 − f)·u². The fill factor fx = u/(u + v) is the one at which the TE and TM permittivities have equal derivatives with respect to f.
-/

open Real

namespace EffectivePermittivitiesOfADeepSubwavelength

/-- The effective TM permittivity equals the product of the squared line and gap indices, divided by g. -/
theorem tm_permittivity_eq_sq_indices_div_g (u v f eTM g : ℝ) (hu : 0 < u) (hv : 0 < v) (hf : 0 < f)
    (hne : f / u ^ 2 + (1 - f) / v ^ 2 ≠ 0) (hne1 : g ≠ 0)
    (eeTM : eTM = 1 / (f / u ^ 2 + (1 - f) / v ^ 2)) (eg : g = f * v ^ 2 + (1 - f) * u ^ 2) :
    eTM = u ^ 2 * v ^ 2 / g := by
  subst eg eeTM
  field_simp

/-- At the fill factor fx = u/(u + v), the effective TE permittivity equals u² − u·v + v². -/
theorem te_permittivity_at_fx (u v fx : ℝ) (hu : 0 < u) (hv : 0 < v) (efx : fx = u / (u + v)) :
    fx * u ^ 2 + (1 - fx) * v ^ 2 = u ^ 2 - u * v + v ^ 2 := by
  subst efx
  field_simp
  ring

end EffectivePermittivitiesOfADeepSubwavelength
